import Mathlib

/-!
# Density of states, filling and adiabatic pressure of a two-dimensional electron gas

Non-interacting electrons in thermal equilibrium occupy one isotropic parabolic subband in two dimensions, with a degeneracy of 2 for spin. ee is the energy above the subband bottom, mm the band mass and hh the reduced Planck constant. The squared wave number at energy ee is 2·mm·ee/hh². y is the chemical potential, measured from the subband bottom, divided by kT. The sheet density, divided by kT and by the density of states per area and energy, is ln(1 + exp y). V is the area of the sheet. On an adiabat at fixed electron number the pressure (force per length) is taken as a/V², with a positive constant a, and the internal energy is pressure times area.
-/

open Real

namespace DensityOfStatesFillingAndAdiabatic

/-- The number of states per area up to energy ee has the derivative 2·mm/(2π·hh²) with respect to ee. This density of states does not depend on the energy. -/
theorem deriv_state_count_eq_density_of_states (ee mm hh : ℝ) (hee : 0 < ee) (hmm : 0 < mm) (hhh : 0 < hh) :
    deriv (fun ee ↦ 2 * π * (2 * mm * ee / hh ^ 2) / (2 * π) ^ 2) ee = 2 * mm / (2 * π * hh ^ 2) := by
  have hder : HasDerivAt (fun ee ↦ 2 * π * (2 * mm * ee / hh ^ 2) / (2 * π) ^ 2) _ ee :=
    ((((hasDerivAt_id' _).const_mul (2 * mm)).div_const (hh ^ 2)).const_mul (2 * π)).div_const ((2 * π) ^ 2)
  rw [hder.deriv]
  field_simp

/-- With the pressure a/V² and the internal energy equal to pressure times area, the derivative of the energy with respect to the area V is minus the pressure. -/
theorem deriv_adiabatic_energy_eq_neg_pressure (V a : ℝ) (hV : 0 < V) (ha : 0 < a) :
    deriv (fun V ↦ a * (1 / V ^ 2) * V) V = (-a) * (1 / V ^ 2) := by
  have hder : HasDerivAt (fun V ↦ a * (1 / V ^ 2) * V) _ V :=
    (((hasDerivAt_const _ 1).fun_div ((hasDerivAt_id' _).fun_pow 2) (by positivity)).const_mul a).fun_mul (hasDerivAt_id' _)
  rw [hder.deriv]
  field_simp
  ring

/-- The derivative of the reduced sheet density ln(1 + exp y) with respect to y is 1/(1 + exp(−y)), the Fermi occupation of the subband bottom. -/
theorem deriv_reduced_density_eq_bottom_occupation (y : ℝ) :
    deriv (fun y ↦ log (1 + exp y)) y = 1 / (1 + exp (-y)) := by
  have hder : HasDerivAt (fun y ↦ log (1 + exp y)) _ y :=
    ((hasDerivAt_id' _).exp.const_add 1).log (by positivity)
  rw [hder.deriv]
  simp only [Real.exp_add, Real.exp_sub, Real.exp_neg]
  field_simp
  ring

/-- The occupations of the subband bottom at the reduced chemical potentials y and −y add up to 1. -/
theorem bottom_occupations_at_opposite_levels_sum_to_one (y : ℝ) :
    1 / (1 + exp (-y)) + 1 / (1 + exp y) = 1 := by
  simp only [Real.exp_add, Real.exp_sub, Real.exp_neg]
  field_simp
  ring

end DensityOfStatesFillingAndAdiabatic
